import Mathlib

/-!
# Hydroxyl coverage and removal rate in a two-step etching cycle of Si(100)

On a Si(100) surface in aqueous KOH, every site is either H-terminated or hydroxylated. An H-terminated site is hydroxylated with rate constant k1; a hydroxylated atom is removed with rate constant k2, exposing a new H-terminated site. Neither step runs backwards, and the rate constants are equal for all sites and constant at fixed temperature and composition.

The coverage is the hydroxylated fraction of sites: th0 at the start, th at time t, and ths = k1/(k1 + k2) in the steady state, also written y. The steady removal frequency per site is k1·k2/(k1 + k2).

For the temperature dependence at fixed composition, bt is 1/(k_B·T), with k_B the Boltzmann constant and T the temperature. The rate constants of hydroxylation and removal are then q1 = A1·exp(−E1·bt) and q2 = A2·exp(−E2·bt), with constant prefactors A1, A2 and activation energies E1, E2.
-/

open Real

namespace HydroxylCoverageAndRemovalRateIn

/-- The coverage that relaxes exponentially from th0 towards ths with rate k1 + k2 satisfies the site balance: its time derivative is the hydroxylation rate minus the removal rate per site. -/
theorem coverage_satisfies_rate_equation (k1 k2 t th0 ths th : ℝ) (hk1 : 0 < k1) (hk2 : 0 < k2) (ht : 0 < t) (hth0 : 0 < th0)
    (eths : ths = k1 / (k1 + k2)) (eth : th = ths + (th0 - ths) * exp ((-(k1 + k2)) * t)) :
    deriv (fun t ↦ k1 / (k1 + k2) + (th0 - k1 / (k1 + k2)) * exp ((-(k1 + k2)) * t)) t = k1 * (1 - th) - k2 * th := by
  subst eth eths
  have hder : HasDerivAt (fun t ↦ k1 / (k1 + k2) + (th0 - k1 / (k1 + k2)) * exp ((-(k1 + k2)) * t)) _ t :=
    (((hasDerivAt_id' _).const_mul (-(k1 + k2))).exp.const_mul (th0 - k1 / (k1 + k2))).const_add (k1 / (k1 + k2))
  rw [hder.deriv]
  field_simp
  ring

/-- At time zero, the exponential expression for the coverage equals the initial coverage th0. -/
theorem coverage_at_time_zero (k1 k2 th0 : ℝ) (hk1 : 0 < k1) (hk2 : 0 < k2) (hth0 : 0 < th0) :
    k1 / (k1 + k2) + (th0 - k1 / (k1 + k2)) * exp ((-(k1 + k2)) * 0) = th0 := by
  norm_num

/-- The product of the hydroxylated and H-terminated fractions in the steady state equals one quarter minus the square of the coverage's deviation from one half. -/
theorem coverage_product_eq_quarter_sub_square (y : ℝ) (hy : 0 < y) :
    y * (1 - y) = 1 / 4 - (y - 1 / 2) ^ 2 := by
  ring

/-- The logarithmic derivative of the steady removal frequency with respect to ln k1, at fixed k2, equals the steady H-terminated fraction 1 − ths. -/
theorem hydroxylation_control_eq_h_terminated_fraction (k1 k2 ths : ℝ) (hk1 : 0 < k1) (hk2 : 0 < k2) (eths : ths = k1 / (k1 + k2)) :
    k1 * deriv (fun k1 ↦ log (k1 * k2 / (k1 + k2))) k1 = 1 - ths := by
  subst eths
  have hder : HasDerivAt (fun k1 ↦ log (k1 * k2 / (k1 + k2))) _ k1 :=
    (((hasDerivAt_id' _).mul_const k2).fun_div ((hasDerivAt_id' _).add_const k2) (by positivity)).log (by positivity)
  rw [hder.deriv]
  field_simp

/-- The logarithmic derivative of the steady removal frequency with respect to ln k2, at fixed k1, equals the steady hydroxyl coverage ths. -/
theorem removal_control_eq_steady_coverage (k1 k2 ths : ℝ) (hk1 : 0 < k1) (hk2 : 0 < k2) (eths : ths = k1 / (k1 + k2)) :
    k2 * deriv (fun k2 ↦ log (k1 * k2 / (k1 + k2))) k2 = ths := by
  subst eths
  have hder : HasDerivAt (fun k2 ↦ log (k1 * k2 / (k1 + k2))) _ k2 :=
    (((hasDerivAt_id' _).const_mul k1).fun_div ((hasDerivAt_id' _).const_add k1) (by positivity)).log (by positivity)
  rw [hder.deriv]
  field_simp
  ring

/-- The activation energy of the steady removal frequency, defined as minus the derivative of its logarithm with respect to bt, is the weighted average of E1 and E2 with weights q2/(q1 + q2) and q1/(q1 + q2). -/
theorem cycle_activation_energy_eq_weighted_average (A1 A2 E1 E2 bt q1 q2 : ℝ) (hA1 : 0 < A1) (hA2 : 0 < A2) (hE1 : 0 < E1) (hE2 : 0 < E2)
    (hbt : 0 < bt) (eq1 : q1 = A1 * exp ((-E1) * bt)) (eq2 : q2 = A2 * exp ((-E2) * bt)) :
    -deriv (fun bt ↦ log (A1 * exp ((-E1) * bt) * (A2 * exp ((-E2) * bt)) / (A1 * exp ((-E1) * bt) + A2 * exp ((-E2) * bt)))) bt = (q2 * E1 + q1 * E2) / (q1 + q2) := by
  subst eq2 eq1
  have hder : HasDerivAt (fun bt ↦ log (A1 * exp ((-E1) * bt) * (A2 * exp ((-E2) * bt)) / (A1 * exp ((-E1) * bt) + A2 * exp ((-E2) * bt)))) _ bt :=
    (((((hasDerivAt_id' _).const_mul (-E1)).exp.const_mul A1).fun_mul (((hasDerivAt_id' _).const_mul (-E2)).exp.const_mul A2)).fun_div ((((hasDerivAt_id' _).const_mul (-E1)).exp.const_mul A1).fun_add (((hasDerivAt_id' _).const_mul (-E2)).exp.const_mul A2)) (by positivity)).log (by positivity)
  rw [hder.deriv]
  field_simp
  ring

end HydroxylCoverageAndRemovalRateIn
